import Mathlib

/-!
# Optimal read reference between two Gaussian flash levels of unequal width

A flash cell stores one of two equally likely levels with Gaussian threshold voltages: means m1 and m1+d (d > 0), standard deviations (widths) s1, s2 > 0. A noiseless comparison with a reference voltage v reads the level. With z1 = (v−m1)/s1 and z2 = (m1+d−v)/s2, the misread probability is P = [Q(z1)+Q(z2)]/2, where Q is the standard Gaussian upper tail. The slope dP/dv has the sign of g = z1²−z2²−2L, where L = ln(s2/s1). For unequal widths, Vplus and Vminus denote the roots m1+(−d·s1²±s1·s2·Rr)/(s2²−s1²) of g, with the upper and lower sign respectively, where Rr = √(d²+2L(s2²−s1²)). Vplus is the reference with the fewest errors. Veq = m1+s1·d/(s1+s2) is the reference at which both kinds of misread are equally frequent. The theorems are algebra and calculus steps in locating these references.
-/

open Real

namespace OptimalReadReferenceBetweenTwoGaussian

/-- Multiplied by s1²·s2², g is a polynomial in the offset v − m1 of the reference from the lower mean: (s2² − s1²)(v − m1)² + 2d·s1²(v − m1) − s1²(d² + 2L·s2²). -/
theorem scaled_g_as_polynomial_in_reference_offset (v m1 d s1 s2 L z1 z2 g : ℝ) (hd : 0 < d) (hs1 : 0 < s1) (hs2 : 0 < s2)
    (eL : L = log (s2 / s1)) (ez1 : z1 = (v - m1) / s1) (ez2 : z2 = (m1 + d - v) / s2)
    (eg : g = z1 ^ 2 - z2 ^ 2 - 2 * L) :
    s1 ^ 2 * s2 ^ 2 * g = (s2 ^ 2 - s1 ^ 2) * (v - m1) ^ 2 + 2 * d * s1 ^ 2 * (v - m1) - s1 ^ 2 * (d ^ 2 + 2 * L * s2 ^ 2) := by
  subst eg ez2 ez1 eL
  field_simp
  ring

/-- For unequal widths, the derivative of g with respect to the reference voltage equals 2·Rr/(s1·s2) at Vplus. -/
theorem slope_of_g_at_vplus (m1 d s1 s2 L Rr Vplus : ℝ) (hd : 0 < d) (hs1 : 0 < s1) (hs2 : 0 < s2)
    (hne : s2 ^ 2 - s1 ^ 2 ≠ 0) (eL : L = log (s2 / s1))
    (eRr : Rr = √(d ^ 2 + 2 * L * (s2 ^ 2 - s1 ^ 2)))
    (eVplus : Vplus = m1 + ((-d) * s1 ^ 2 + s1 * s2 * Rr) / (s2 ^ 2 - s1 ^ 2)) :
    deriv (fun v ↦ ((v - m1) / s1) ^ 2 - ((m1 + d - v) / s2) ^ 2 - 2 * log (s2 / s1)) Vplus = 2 * Rr / (s1 * s2) := by
  subst eVplus eRr eL
  have hder : HasDerivAt (fun v ↦ ((v - m1) / s1) ^ 2 - ((m1 + d - v) / s2) ^ 2 - 2 * log (s2 / s1)) _ (m1 + ((-d) * s1 ^ 2 + s1 * s2 * √(d ^ 2 + 2 * log (s2 / s1) * (s2 ^ 2 - s1 ^ 2))) / (s2 ^ 2 - s1 ^ 2)) :=
    (((((hasDerivAt_id' _).sub_const m1).div_const s1).fun_pow 2).fun_sub ((((hasDerivAt_id' _).const_sub (m1 + d)).div_const s2).fun_pow 2)).sub_const (2 * log (s2 / s1))
  rw [hder.deriv]
  grind

/-- For unequal widths, the derivative of g with respect to the reference voltage equals −2·Rr/(s1·s2) at Vminus. -/
theorem slope_of_g_at_vminus (m1 d s1 s2 L Rr Vminus : ℝ) (hd : 0 < d) (hs1 : 0 < s1) (hs2 : 0 < s2)
    (hne : s2 ^ 2 - s1 ^ 2 ≠ 0) (eL : L = log (s2 / s1))
    (eRr : Rr = √(d ^ 2 + 2 * L * (s2 ^ 2 - s1 ^ 2)))
    (eVminus : Vminus = m1 + ((-d) * s1 ^ 2 - s1 * s2 * Rr) / (s2 ^ 2 - s1 ^ 2)) :
    deriv (fun v ↦ ((v - m1) / s1) ^ 2 - ((m1 + d - v) / s2) ^ 2 - 2 * log (s2 / s1)) Vminus = (-2) * Rr / (s1 * s2) := by
  subst eVminus eRr eL
  have hder : HasDerivAt (fun v ↦ ((v - m1) / s1) ^ 2 - ((m1 + d - v) / s2) ^ 2 - 2 * log (s2 / s1)) _ (m1 + ((-d) * s1 ^ 2 - s1 * s2 * √(d ^ 2 + 2 * log (s2 / s1) * (s2 ^ 2 - s1 ^ 2))) / (s2 ^ 2 - s1 ^ 2)) :=
    (((((hasDerivAt_id' _).sub_const m1).div_const s1).fun_pow 2).fun_sub ((((hasDerivAt_id' _).const_sub (m1 + d)).div_const s2).fun_pow 2)).sub_const (2 * log (s2 / s1))
  rw [hder.deriv]
  grind

/-- At any reference voltage v, the derivative of g with respect to v is 2·z1/s1 + 2·z2/s2. -/
theorem slope_of_g_at_any_reference (v m1 d s1 s2 z1 z2 : ℝ) (hd : 0 < d) (hs1 : 0 < s1) (hs2 : 0 < s2)
    (ez1 : z1 = (v - m1) / s1) (ez2 : z2 = (m1 + d - v) / s2) :
    deriv (fun v ↦ ((v - m1) / s1) ^ 2 - ((m1 + d - v) / s2) ^ 2 - 2 * log (s2 / s1)) v = 2 * z1 / s1 + 2 * z2 / s2 := by
  subst ez2 ez1
  have hder : HasDerivAt (fun v ↦ ((v - m1) / s1) ^ 2 - ((m1 + d - v) / s2) ^ 2 - 2 * log (s2 / s1)) _ v :=
    (((((hasDerivAt_id' _).sub_const m1).div_const s1).fun_pow 2).fun_sub ((((hasDerivAt_id' _).const_sub (m1 + d)).div_const s2).fun_pow 2)).sub_const (2 * log (s2 / s1))
  rw [hder.deriv]
  ring

/-- With the reference at the lower mean m1, g equals −d²/s2² − 2L. -/
theorem g_at_lower_mean (m1 d s1 s2 L : ℝ) (hd : 0 < d) (hs1 : 0 < s1) (hs2 : 0 < s2) (eL : L = log (s2 / s1)) :
    ((m1 - m1) / s1) ^ 2 - ((m1 + d - m1) / s2) ^ 2 - 2 * log (s2 / s1) = (-d ^ 2) / s2 ^ 2 - 2 * L := by
  subst eL
  ring

/-- With the reference at the upper mean m1 + d, g equals d²/s1² − 2L. -/
theorem g_at_upper_mean (m1 d s1 s2 L : ℝ) (hd : 0 < d) (hs1 : 0 < s1) (hs2 : 0 < s2) (eL : L = log (s2 / s1)) :
    ((m1 + d - m1) / s1) ^ 2 - ((m1 + d - (m1 + d)) / s2) ^ 2 - 2 * log (s2 / s1) = d ^ 2 / s1 ^ 2 - 2 * L := by
  subst eL
  ring

/-- The distance from the lower mean up to Veq, in units of the width s1, is d/(s1 + s2). -/
theorem z1_at_equal_error_reference (m1 d s1 s2 Veq : ℝ) (hd : 0 < d) (hs1 : 0 < s1) (hs2 : 0 < s2)
    (eVeq : Veq = m1 + s1 * d / (s1 + s2)) :
    (Veq - m1) / s1 = d / (s1 + s2) := by
  subst eVeq
  field_simp
  ring

/-- The distance from Veq up to the upper mean, in units of the width s2, is d/(s1 + s2). -/
theorem z2_at_equal_error_reference (m1 d s1 s2 Veq : ℝ) (hd : 0 < d) (hs1 : 0 < s1) (hs2 : 0 < s2)
    (eVeq : Veq = m1 + s1 * d / (s1 + s2)) :
    (m1 + d - Veq) / s2 = d / (s1 + s2) := by
  subst eVeq
  field_simp
  ring

/-- For unequal widths, the shift Vplus − Veq from the equal-error reference equals s1·s2·(Rr − d)/(s2² − s1²). -/
theorem shift_of_vplus_from_equal_error_reference (m1 d s1 s2 L Rr Veq Vplus : ℝ) (hd : 0 < d) (hs1 : 0 < s1) (hs2 : 0 < s2)
    (hne : s2 ^ 2 - s1 ^ 2 ≠ 0) (eL : L = log (s2 / s1))
    (eRr : Rr = √(d ^ 2 + 2 * L * (s2 ^ 2 - s1 ^ 2))) (eVeq : Veq = m1 + s1 * d / (s1 + s2))
    (eVplus : Vplus = m1 + ((-d) * s1 ^ 2 + s1 * s2 * Rr) / (s2 ^ 2 - s1 ^ 2)) :
    Vplus - Veq = s1 * s2 * (Rr - d) / (s2 ^ 2 - s1 ^ 2) := by
  subst eVplus eVeq eRr eL
  field_simp
  ring

end OptimalReadReferenceBetweenTwoGaussian
